import Mathlib

/-!
# Depletion charge under an oscillating plate voltage: capacitance and first-order response

A metal plate lies on a dielectric over uniformly doped p-type silicon of thickness L, resistivity ρ, permittivity ε and acceptor density N, with a grounded ohmic back contact. The model is one-dimensional and quasi-electrostatic, with a sharp depletion edge, constant mobility and no inversion or interface charge. Charges and capacitances are per area.

Co is the dielectric capacitance, v the plate voltage from flat band, and u0 = eεN/(2Co²), with e the elementary charge. With field-free undepleted silicon, the depletion charge has magnitude Q = 2·Co·u0·(√(1+v/u0)−1). A field there adds a series resistance R = ρ(L+ε/Co).

The plate voltage oscillates as A·cos(t) about a bias where dQ/dv = C. Here t is the phase (angular frequency ω times time), sg = ωRC, and xx is the first-order oscillation of the depletion charge divided by CA.
-/

open Real

namespace DepletionChargeUnderAnOscillatingPlate

/-- For positive Co, u0 and v, the derivative of the depletion charge 2·Co·u0·(√(1 + v/u0) − 1) with respect to the plate voltage v, the differential capacitance, equals Co/√(1 + v/u0). -/
theorem depletion_charge_derivative_eq_capacitance (Co v u0 : ℝ) (hCo : 0 < Co) (hv : 0 < v) (hu0 : 0 < u0) :
    deriv (fun v ↦ 2 * Co * u0 * (√(1 + v / u0) - 1)) v = Co / √(1 + v / u0) := by
  have hder : HasDerivAt (fun v ↦ 2 * Co * u0 * (√(1 + v / u0) - 1)) _ v :=
    (((((hasDerivAt_id' _).div_const u0).const_add 1).sqrt (by positivity)).sub_const 1).const_mul (2 * Co * u0)
  rw [hder.deriv]
  field_simp

/-- For positive sg and positive phase t, the normalized charge oscillation xx = (cos t + sg·sin t)/(1 + sg²) satisfies the linearized equation of motion xx + sg·d(xx)/dt = cos t. -/
theorem first_harmonic_solves_linearized_charge_equation (t sg xx : ℝ) (ht : 0 < t) (hsg : 0 < sg)
    (exx : xx = (cos t + sg * sin t) / (1 + sg ^ 2)) :
    xx + sg * deriv (fun t ↦ (cos t + sg * sin t) / (1 + sg ^ 2)) t = cos t := by
  subst exx
  have hder : HasDerivAt (fun t ↦ (cos t + sg * sin t) / (1 + sg ^ 2)) _ t :=
    ((hasDerivAt_id' _).cos.fun_add ((hasDerivAt_id' _).sin.const_mul sg)).div_const (1 + sg ^ 2)
  rw [hder.deriv]
  field_simp
  ring

end DepletionChargeUnderAnOscillatingPlate
